import Mathlib

/-!
# Atom balance of a GaAs surface under As₂ and As₄ beams

A hot GaAs surface without gallium supply is in equilibrium with the stoichiometric crystal and emits Ga and As₂ as ideal gases. Its gallium activity a is relative to the Ga-rich liquidus (a = 1), where droplets form. A and B are the liquidus fluxes of Ga atoms and As₂ molecules; at activity a the emitted fluxes are aA and B/a². If As₄ emission is included, its flux is C/a⁴, with liquidus value C. The incident As₂ flux f2 is fully taken up; of the incident As₄ flux f4, a fraction sf is taken up and the rest reflected. Fluxes count particles per area and time.

Without As₄ emission, the surface's excess of Ga over As atoms per area grows at the rate g(a) − 2·f2 − 4·sf·f4, where g(a) = 2B/a² − aA is emitted As atoms minus emitted Ga atoms. F* denotes B − A/2.
-/

open Real

namespace AtomBalanceOfAGaasSurface

/-- At the liquidus, under a fully absorbed As₄ beam of flux F* = B − A/2, the net arsenic atom loss 2B − 4F* minus the gallium loss A equals −2F*. -/
theorem atom_imbalance_at_liquidus_under_tetramer_flux_f_star (A B : ℝ) (hA : 0 < A) (hB : 0 < B) :
    2 * B - 4 * (B - A / 2) - A = (-2) * (B - A / 2) := by
  ring

/-- The excess of emitted As atoms over emitted Ga atoms, g(a) = 2B/a² − aA, has derivative −4B/a³ − A with respect to the gallium activity a, for a > 0. -/
theorem slope_of_excess_arsenic_emission (a A B : ℝ) (ha : 0 < a) (hA : 0 < A) (hB : 0 < B) :
    deriv (fun a ↦ 2 * B / a ^ 2 - a * A) a = (-4) * B / a ^ 3 - A := by
  have hder : HasDerivAt (fun a ↦ 2 * B / a ^ 2 - a * A) _ a :=
    ((hasDerivAt_const _ (2 * B)).fun_div ((hasDerivAt_id' _).fun_pow 2) (by positivity)).fun_sub ((hasDerivAt_id' _).mul_const A)
  rw [hder.deriv]
  field_simp
  ring

/-- At a = 1, the gallium accumulation rate g(a) − 2·f2 − 4·sf·f4 equals 2(F* − f2 − 2·sf·f4), where F* = B − A/2. -/
theorem gallium_accumulation_rate_at_liquidus (A B sf f2 f4 : ℝ) (hA : 0 < A) (hB : 0 < B) (hsf : 0 < sf) (hf2 : 0 < f2) (hf4 : 0 < f4) :
    2 * B / 1 ^ 2 - 1 * A - 2 * f2 - 4 * sf * f4 = 2 * (B - A / 2 - f2 - 2 * sf * f4) := by
  ring

/-- With As₄ emission included, the excess of emitted As atoms over emitted Ga atoms, 2B/a² + 4C/a⁴ − aA, has derivative −4B/a³ − 16C/a⁵ − A with respect to a, for a > 0. -/
theorem slope_of_excess_arsenic_emission_with_tetramer_emission (a A B C : ℝ) (ha : 0 < a) (hA : 0 < A) (hB : 0 < B) (hC : 0 < C) :
    deriv (fun a ↦ 2 * B / a ^ 2 + 4 * C / a ^ 4 - a * A) a = (-4) * B / a ^ 3 - 16 * C / a ^ 5 - A := by
  have hder : HasDerivAt (fun a ↦ 2 * B / a ^ 2 + 4 * C / a ^ 4 - a * A) _ a :=
    (((hasDerivAt_const _ (2 * B)).fun_div ((hasDerivAt_id' _).fun_pow 2) (by positivity)).fun_add ((hasDerivAt_const _ (4 * C)).fun_div ((hasDerivAt_id' _).fun_pow 4) (by positivity))).fun_sub ((hasDerivAt_id' _).mul_const A)
  rw [hder.deriv]
  field_simp
  ring

/-- With As₄ emission included, half the excess of emitted As atoms over emitted Ga atoms at a = 1 equals B − A/2 + 2C, that is, F* increased by 2C. -/
theorem half_excess_arsenic_emission_at_liquidus_with_tetramer_emission (A B C : ℝ) (hA : 0 < A) (hB : 0 < B) (hC : 0 < C) :
    (2 * B / 1 ^ 2 + 4 * C / 1 ^ 4 - 1 * A) / 2 = B - A / 2 + 2 * C := by
  ring

end AtomBalanceOfAGaasSurface
